import Mathlib

/-!
# Potential of a displaced exponential exchange hole and the 1s orbital

In Hartree atomic units, the exchange hole of a reference electron is modelled by the normalised density n(s) = (a³/8π) exp(−as). Here a > 0 is the decay constant, s the distance from the hole's centre, and b > 0 the distance from that centre to the electron. Ub is the hole's Coulomb potential at the electron, with the closed form −[1 − exp(−ab) − (ab/2) exp(−ab)]/b taken as a hypothesis. Spherical averaging about the electron involves F(s) = (as + 1) exp(−as). Integrals enter already evaluated.

When a 1s orbital is the only occupied orbital of its spin, the hole is that orbital's density. Then q > 0 is the orbital exponent, r > 0 the electron's distance from the nucleus, rho = (q³/π) exp(−2qr) the orbital density, and Ur = −[1 − (1 + qr) exp(−2qr)]/r the hole potential.
-/

open Real

namespace PotentialOfADisplacedExponentialExchange

/-- For s > 0, the function F(s) = (as + 1) exp(−as) has the derivative dF/ds = −a²s exp(−as). -/
theorem deriv_spherical_average_auxiliary (a s : ℝ) (ha : 0 < a) (hs : 0 < s) :
    deriv (fun s ↦ (a * s + 1) * exp ((-a) * s)) s = (-a ^ 2) * s * exp ((-a) * s) := by
  have hder : HasDerivAt (fun s ↦ (a * s + 1) * exp ((-a) * s)) _ s :=
    (((hasDerivAt_id' _).const_mul a).add_const 1).fun_mul ((hasDerivAt_id' _).const_mul (-a)).exp
  rw [hder.deriv]
  ring

/-- The expression −aG(b)/(2b) from the spherical average equals the hole potential Ub, where G(b) = [2 − (ab + 2) exp(−ab)]/a is the evaluated integral of F from 0 to b. -/
theorem spherical_average_expression_eq_hole_potential (a b Ub : ℝ) (ha : 0 < a) (hb : 0 < b)
    (eUb : Ub = (-(1 - exp ((-a) * b) - a * b * exp ((-a) * b) / 2)) / b) :
    (-a) * ((2 - (a * b + 2) * exp ((-a) * b)) / a) / (2 * b) = Ub := by
  subst eUb
  field_simp
  ring

/-- The inner-shell term Q/b, with enclosed charge Q = 1 − (1 + ab + (ab)²/2) exp(−ab), and the outer-shell term (a/2)(1 + ab) exp(−ab) add up to −Ub. -/
theorem shell_contributions_eq_hole_potential (a b Ub : ℝ) (ha : 0 < a) (hb : 0 < b)
    (eUb : Ub = (-(1 - exp ((-a) * b) - a * b * exp ((-a) * b) / 2)) / b) :
    -((1 - (1 + a * b + (a * b) ^ 2 / 2) * exp (-(a * b))) / b + a / 2 * (1 + a * b) * exp ((-a) * b)) = Ub := by
  subst eUb
  field_simp
  ring

/-- At fixed a, the derivative of the hole potential with respect to the displacement b is Q/b², where Q = 1 − (1 + ab + (ab)²/2) exp(−ab) is the hole's charge within distance b of its centre. -/
theorem deriv_hole_potential_eq_enclosed_charge_div_sq (a b : ℝ) (ha : 0 < a) (hb : 0 < b) :
    deriv (fun b ↦ (-(1 - exp ((-a) * b) - a * b * exp ((-a) * b) / 2)) / b) b = (1 - (1 + a * b + (a * b) ^ 2 / 2) * exp (-(a * b))) / b ^ 2 := by
  have hder : HasDerivAt (fun b ↦ (-(1 - exp ((-a) * b) - a * b * exp ((-a) * b) / 2)) / b) _ b :=
    ((((hasDerivAt_id' _).const_mul (-a)).exp.const_sub 1).fun_sub ((((hasDerivAt_id' _).const_mul a).fun_mul ((hasDerivAt_id' _).const_mul (-a)).exp).div_const 2)).fun_neg.fun_div (hasDerivAt_id' _) (by positivity)
  rw [hder.deriv]
  ring

/-- The relative deviation 1 + b·Ub of the hole potential from the point-hole potential −1/b equals (1 + ab/2) exp(−ab). -/
theorem relative_deviation_from_point_hole_potential (a b Ub : ℝ) (ha : 0 < a) (hb : 0 < b)
    (eUb : Ub = (-(1 - exp ((-a) * b) - a * b * exp ((-a) * b) / 2)) / b) :
    1 + b * Ub = (1 + a * b / 2) * exp (-(a * b)) := by
  subst eUb
  field_simp
  ring

/-- With decay constant a = 2q, the model hole at distance r from its centre equals the 1s orbital density rho. -/
theorem exponential_hole_eq_1s_density (r q rho : ℝ) (hr : 0 < r) (hq : 0 < q) (erho : rho = q ^ 3 / π * exp ((-2) * q * r)) :
    (2 * q) ^ 3 / (8 * π) * exp ((-(2 * q)) * r) = rho := by
  subst erho
  ring

/-- With a = 2q and b = r, the closed form of the model's hole potential equals the 1s hole potential Ur = −[1 − (1 + qr) exp(−2qr)]/r. -/
theorem hole_potential_eq_1s_hole_potential (r q Ur : ℝ) (hr : 0 < r) (hq : 0 < q)
    (eUr : Ur = (-(1 - (1 + q * r) * exp ((-2) * q * r))) / r) :
    (-(1 - exp ((-(2 * q)) * r) - 2 * q * r * exp ((-(2 * q)) * r) / 2)) / r = Ur := by
  subst eUr
  ring

end PotentialOfADisplacedExponentialExchange
